import Mathlib

/-!
# Residual fluorine in a chlorine titration behind a recombining bend

Dilute fluorine atoms in steady, isothermal plug flow of speed U, without axial diffusion, cross a bend of length B (coordinate z), recombining on its wall with first-order rate constant W. At its exit, Cl₂ mixes in instantly at equal density (the endpoint), leaving U unchanged. In the following section, of length A, the only reaction is F + Cl₂ → FCl + Cl, with rate coefficient K and reaction time s.

N is the F density entering the stage considered: the source density in theorems containing W, otherwise the common initial density n₀ of F and Cl₂ in the titration. The unreacted F fraction is 1/(1 + X), where X = K·n₀·s and, at the section's end, s = A/U. D is a target for this fraction, and G is a factor multiplying X. All variables are positive.
-/

open Real

namespace ResidualFluorineInAChlorineTitration

/-- The F density n(z) = N·exp(−W·z/U) along the bend, with source density N, satisfies U·dn/dz = −W·n. -/
theorem bend_density_satisfies_wall_loss_equation (N U W z : ℝ) (hN : 0 < N) (hU : 0 < U) (hW : 0 < W) (hz : 0 < z) :
    U * deriv (fun z ↦ N * exp ((-W) * z / U)) z = (-W) * N * exp ((-W) * z / U) := by
  have hder : HasDerivAt (fun z ↦ N * exp ((-W) * z / U)) _ z :=
    (((hasDerivAt_id' _).const_mul (-W)).div_const U).exp.const_mul N
  rw [hder.deriv]
  field_simp

/-- The F density n(s) = N/(1 + K·N·s) in the titration section satisfies dn/ds = −K·n². -/
theorem titration_density_satisfies_second_order_rate_law (K N s : ℝ) (hK : 0 < K) (hN : 0 < N) (hs : 0 < s) :
    deriv (fun s ↦ N / (1 + K * N * s)) s = (-K) * (N / (1 + K * N * s)) ^ 2 := by
  have hder : HasDerivAt (fun s ↦ N / (1 + K * N * s)) _ s :=
    (hasDerivAt_const _ N).fun_div (((hasDerivAt_id' _).const_mul (K * N)).const_add 1) (by positivity)
  rw [hder.deriv]
  field_simp
  ring

/-- At reaction time zero, the F density N/(1 + K·N·s) equals N. -/
theorem titration_density_starts_at_initial_density (K N : ℝ) (hK : 0 < K) (hN : 0 < N) (hne : 1 + K * N * 0 ≠ 0) :
    N / (1 + K * N * 0) = N := by
  ring

/-- The density 1/(1/N + K·s) given by the integrated second-order rate law equals N/(1 + K·N·s). -/
theorem integrated_rate_law_forms_agree (K N s : ℝ) (hK : 0 < K) (hN : 0 < N) (hs : 0 < s) :
    1 / (1 / N + K * s) = N / (1 + K * N * s) := by
  field_simp

/-- At s = (1 − D)/(D·K·N), the unreacted fraction 1/(1 + K·N·s) equals the target D. -/
theorem residual_fraction_equals_target_at_threshold_time (K N D : ℝ) (hK : 0 < K) (hN : 0 < N) (hD : 0 < D)
    (hne : 1 + K * N * ((1 - D) / (D * K * N)) ≠ 0) :
    1 / (1 + K * N * ((1 - D) / (D * K * N))) = D := by
  field_simp
  ring

/-- Multiplying X by G multiplies the unreacted fraction 1/(1 + X) by (1 + X)/(1 + G·X). -/
theorem residual_fraction_ratio_under_scaling (X G : ℝ) (hX : 0 < X) (hG : 0 < G) :
    1 / (1 + G * X) / (1 / (1 + X)) = (1 + X) / (1 + G * X) := by
  field_simp

/-- At fixed reaction time s, the derivative of the leftover F density N/(1 + K·N·s) with respect to the common initial density N is 1/(1 + K·N·s)². -/
theorem leftover_density_derivative_in_initial_density (K N s : ℝ) (hK : 0 < K) (hN : 0 < N) (hs : 0 < s) :
    deriv (fun N ↦ N / (1 + K * N * s)) N = 1 / (1 + K * N * s) ^ 2 := by
  have hder : HasDerivAt (fun N ↦ N / (1 + K * N * s)) _ N :=
    (hasDerivAt_id' _).fun_div ((((hasDerivAt_id' _).const_mul K).mul_const s).const_add 1) (by positivity)
  rw [hder.deriv]
  ring

/-- For X = (K·N·A/U)·exp(−W·B/U), with source density N, the logarithmic derivative with respect to the flow speed is U·∂(ln X)/∂U = W·B/U − 1. -/
theorem logarithmic_speed_sensitivity_of_titration_parameter (K N U W A B : ℝ) (hK : 0 < K) (hN : 0 < N) (hU : 0 < U) (hW : 0 < W) (hA : 0 < A)
    (hB : 0 < B) :
    U * deriv (fun U ↦ log (K * N * A / U * exp ((-W) * B / U))) U = W * B / U - 1 := by
  have hder : HasDerivAt (fun U ↦ log (K * N * A / U * exp ((-W) * B / U))) _ U :=
    (((hasDerivAt_const _ (K * N * A)).fun_div (hasDerivAt_id' _) (by positivity)).fun_mul ((hasDerivAt_const _ ((-W) * B)).fun_div (hasDerivAt_id' _) (by positivity)).exp).log (by positivity)
  rw [hder.deriv]
  field_simp
  ring

end ResidualFluorineInAChlorineTitration
